import Mathlib

/-!
# Debye–Hückel limiting law: activity coefficient and relative enthalpies of a dilute salt solution

A fully dissociated salt in a dielectric solvent is treated in the Debye–Hückel limit (point ions, linearised Poisson–Boltzmann equation) at constant pressure. ws is the solvent mass, ns the amount of salt, nus the number of ions per formula unit, zs = |z₊z₋| (z₊, z₋ charge numbers), and I = nus·zs·ns/(2·ws) the ionic strength. The excess Gibbs energy is −4·ws·RT·A_φ·I^(3/2), with A_φ ∝ ρ^(1/2)·(εT)^(−3/2) (ρ density, ε permittivity). The enthalpy relative to infinite dilution is L = ws·A_L·I^(3/2), with A_L = 4RT²·∂A_φ/∂T.

As, assumed positive, means A_φ in the activity coefficient theorem and A_L in the enthalpy theorems. In the ionic strength theorem, zp = z₊, zm = |z₋|, and a formula unit has zm·u cations and zp·u anions. In the last theorem, t is the variable temperature, u the temperature considered, and a the expansion coefficient −∂(ln ρ)/∂T.
-/

open Real

namespace DebyeHCkelLimitingLawActivity

/-- For an electroneutral formula unit with ν₊ = zm·u cations and ν₋ = zp·u anions, the ionic strength per unit molality, (ν₊z₊² + ν₋z₋²)/2, equals (ν₊ + ν₋)·|z₊z₋|/2. -/
theorem ionic_strength_per_molality_of_neutral_salt (u zp zm : ℝ) (hu : 0 < u) (hzp : 0 < zp) (hzm : 0 < zm) :
    (zm * u * zp ^ 2 + zp * u * zm ^ 2) / 2 = (zm * u + zp * u) * zp * zm / 2 := by
  ring

/-- The derivative of the excess Gibbs energy over RT, −4·ws·A_φ·I^(3/2), with respect to the amount of salt at fixed solvent mass, divided by nus, is −3·zs·A_φ·√I. This quantity is ln γ±, the logarithm of the mean activity coefficient. -/
theorem log_mean_activity_coefficient_limiting_law (ws ns As nus zs : ℝ) (hws : 0 < ws) (hns : 0 < ns) (hAs : 0 < As) (hnus : 0 < nus)
    (hzs : 0 < zs) :
    deriv (fun ns ↦ (-4) * ws * As * (√(nus * zs * ns / (2 * ws))) ^ 3) ns / nus = (-3) * zs * As * √(nus * zs * ns / (2 * ws)) := by
  have hder : HasDerivAt (fun ns ↦ (-4) * ws * As * (√(nus * zs * ns / (2 * ws))) ^ 3) _ ns :=
    (((((hasDerivAt_id' _).const_mul (nus * zs)).div_const (2 * ws)).sqrt (by positivity)).fun_pow 3).const_mul ((-4) * ws * As)
  rw [hder.deriv]
  field_simp
  ring

/-- The ideal term of the Gibbs energy over RT for a salt such as NaCl, nus·ns·(ln m − 1) with the molality m = ns/ws in mol/kg, has the derivative nus·ln m with respect to the amount of salt at fixed solvent mass. -/
theorem ideal_gibbs_term_derivative_in_salt_amount (ws ns nus : ℝ) (hws : 0 < ws) (hns : 0 < ns) (hnus : 0 < nus) :
    deriv (fun ns ↦ nus * ns * (log (ns / ws) - 1)) ns = nus * log (ns / ws) := by
  have hder : HasDerivAt (fun ns ↦ nus * ns * (log (ns / ws) - 1)) _ ns :=
    ((hasDerivAt_id' _).const_mul nus).fun_mul ((((hasDerivAt_id' _).div_const ws).log (by positivity)).sub_const 1)
  rw [hder.deriv]
  field_simp
  ring

/-- The apparent relative molar enthalpy φ_L = L/ns equals nus·zs·(A_L/2)·√I. -/
theorem apparent_relative_molar_enthalpy_limiting_law (ws ns As nus zs : ℝ) (hws : 0 < ws) (hns : 0 < ns) (hAs : 0 < As) (hnus : 0 < nus)
    (hzs : 0 < zs) :
    ws * As * (√(nus * zs * ns / (2 * ws))) ^ 3 / ns = nus * zs * (As / 2) * √(nus * zs * ns / (2 * ws)) := by
  grind

/-- The relative partial molar enthalpy of the salt, ∂L/∂ns at fixed solvent mass, is 3/2 times φ_L = nus·zs·(A_L/2)·√I. -/
theorem salt_partial_enthalpy_is_three_halves_apparent_enthalpy (ws ns As nus zs : ℝ) (hws : 0 < ws) (hns : 0 < ns) (hAs : 0 < As) (hnus : 0 < nus)
    (hzs : 0 < zs) :
    deriv (fun ns ↦ ws * As * (√(nus * zs * ns / (2 * ws))) ^ 3) ns = 3 / 2 * nus * zs * (As / 2) * √(nus * zs * ns / (2 * ws)) := by
  have hder : HasDerivAt (fun ns ↦ ws * As * (√(nus * zs * ns / (2 * ws))) ^ 3) _ ns :=
    (((((hasDerivAt_id' _).const_mul (nus * zs)).div_const (2 * ws)).sqrt (by positivity)).fun_pow 3).const_mul (ws * As)
  rw [hder.deriv]
  field_simp
  ring

/-- The relative partial specific enthalpy of the solvent, ∂L/∂ws at fixed amount of salt, equals −(1/2)·A_L·I^(3/2). -/
theorem solvent_partial_enthalpy_from_ionic_strength (ws ns As nus zs : ℝ) (hws : 0 < ws) (hns : 0 < ns) (hAs : 0 < As) (hnus : 0 < nus)
    (hzs : 0 < zs) :
    deriv (fun ws ↦ ws * As * (√(nus * zs * ns / (2 * ws))) ^ 3) ws = (-(1 / 2)) * As * (√(nus * zs * ns / (2 * ws))) ^ 3 := by
  have hder : HasDerivAt (fun ws ↦ ws * As * (√(nus * zs * ns / (2 * ws))) ^ 3) _ ws :=
    ((hasDerivAt_id' _).mul_const As).fun_mul ((((hasDerivAt_const _ (nus * zs * ns)).fun_div ((hasDerivAt_id' _).const_mul 2) (by positivity)).sqrt (by positivity)).fun_pow 3)
  rw [hder.deriv]
  grind

/-- The relative partial specific enthalpy of the solvent, ∂L/∂ws at fixed amount of salt, equals −1/2 times the molality ns/ws times φ_L = nus·zs·(A_L/2)·√I. -/
theorem solvent_partial_enthalpy_from_apparent_enthalpy (ws ns As nus zs : ℝ) (hws : 0 < ws) (hns : 0 < ns) (hAs : 0 < As) (hnus : 0 < nus)
    (hzs : 0 < zs) :
    deriv (fun ws ↦ ws * As * (√(nus * zs * ns / (2 * ws))) ^ 3) ws = (-(1 / 2)) * (ns / ws) * nus * zs * (As / 2) * √(nus * zs * ns / (2 * ws)) := by
  have hder : HasDerivAt (fun ws ↦ ws * As * (√(nus * zs * ns / (2 * ws))) ^ 3) _ ws :=
    ((hasDerivAt_id' _).mul_const As).fun_mul ((((hasDerivAt_const _ (nus * zs * ns)).fun_div ((hasDerivAt_id' _).const_mul 2) (by positivity)).sqrt (by positivity)).fun_pow 3)
  rw [hder.deriv]
  grind

/-- For a density ρ ∝ exp(−a·t) and a permittivity ε ∝ exp(b·t) with b = −(1/u + a/3), the factor ρ^(1/2)·(εt)^(−3/2), to which A_φ is proportional, has zero temperature derivative at t = u. The statement is written as 1 plus this derivative equals 1. -/
theorem debye_huckel_slope_stationary_at_critical_permittivity_coefficient (a u : ℝ) (ha : 0 < a) (hu : 0 < u) :
    1 + deriv (fun t ↦ √(exp ((-a) * t)) * (√(exp ((1 / u + a / 3) * t) / t)) ^ 3) u = 1 := by
  have hder : HasDerivAt (fun t ↦ √(exp ((-a) * t)) * (√(exp ((1 / u + a / 3) * t) / t)) ^ 3) _ u :=
    (((hasDerivAt_id' _).const_mul (-a)).exp.sqrt (by positivity)).fun_mul (((((hasDerivAt_id' _).const_mul (1 / u + a / 3)).exp.fun_div (hasDerivAt_id' _) (by positivity)).sqrt (by positivity)).fun_pow 3)
  rw [hder.deriv]
  grind

end DebyeHCkelLimitingLawActivity
